import Mathlib

/-!
# Spin-torque switching voltage of a Joule-heated magnetic tunnel junction

A voltage V across a perpendicular magnetic tunnel junction exerts spin torque on its single-domain free layer and heats it. The conductance is [1 − g(1 − cos θ)]/R, with θ the tilt from the parallel state. A temperature rise ΔT lowers the instability threshold linearly to V₀(1 − kΔT). Steady heating at θ = 0 through thermal resistance R_th gives kΔT = bV², where b = kR_th/R. The switching voltage is the positive solution of V_c = V₀(1 − bV_c²).

The symbols are: Bs = bV₀², the heating strength; vs = V_c/V₀ = 2/(1 + √(1 + 4·Bs)); ys = bV²; gs = g; uu = cos θ.

The damping term opposing V is the threshold times cos θ. Evaluated at the steady temperature for tilt θ and divided by V₀, it is f(uu) = uu·[1 − ys·(1 − gs·(1 − uu))].
-/

open Real

namespace SpinTorqueSwitchingVoltageOfA

/-- For positive heating strength Bs, the reduced switching voltage vs minus the estimate 1 − Bs, obtained by evaluating the heating at V₀, equals Bs·(1 − vs²). -/
theorem error_of_linear_switching_voltage_estimate (Bs vs : ℝ) (hBs : 0 < Bs) (evs : vs = 2 / (1 + √(1 + 4 * Bs))) :
    vs - (1 - Bs) = Bs * (1 - vs ^ 2) := by
  subst evs
  grind

/-- For positive ys, gs and uu, the difference between the reduced damping term in the parallel state, f(1) = 1 − ys, and its value f(uu) at cos θ = uu factors as (1 − uu)·[1 − ys·(1 + gs·uu)]. -/
theorem damping_term_difference_factorization (ys gs uu : ℝ) (hys : 0 < ys) (hgs : 0 < gs) (huu : 0 < uu) :
    1 - ys - uu * (1 - ys * (1 - gs * (1 - uu))) = (1 - uu) * (1 - ys * (1 + gs * uu)) := by
  ring

end SpinTorqueSwitchingVoltageOfA
